import Mathlib

/-!
# Average phase and thimble bounds in the one-site Hubbard model

The one-site Hubbard model H = (U/2)(n−1)² − μn, with occupation n, charging energy U > 0, chemical potential μ > 0 and inverse temperature β, has the auxiliary-field weight w(x) = exp(−S) = exp(−x²/(2βU))·cosh²((βμ+ix)/2). The following expressions and bounds are taken as given.

In the first theorem, u = cosh(βμ) and r = exp(−βU/2). The average phase ∫w dx / ∫|w| dx on the real axis is (1+ru)/(u+r).

In the second theorem, r = μ/U instead, and k labels the cell (2k−1)π < Re x < (2k+1)π, 0 < Im x < βμ, which holds one saddle of S. For integer k ≥ 1, the constant value of Im S on the Lefschetz thimble through this saddle exceeds (2k−1)πr − 2πk. On the cell's right wall, Im S is below (2k+1)π(r−1).
-/

open Real

namespace AveragePhaseAndThimbleBoundsIn

/-- For positive u and r, the derivative of the real-axis average phase (1+ru)/(u+r) with respect to u = cosh(βμ), at fixed r = exp(−βU/2), is −(1−r²)/(u+r)². -/
theorem real_axis_average_phase_deriv_wrt_cosh (u r : ℝ) (hu : 0 < u) (hr : 0 < r) :
    deriv (fun u ↦ (1 + r * u) / (u + r)) u = (-(1 - r ^ 2)) / (u + r) ^ 2 := by
  have hder : HasDerivAt (fun u ↦ (1 + r * u) / (u + r)) _ u :=
    (((hasDerivAt_id' _).const_mul r).const_add 1).fun_div ((hasDerivAt_id' _).add_const r) (by positivity)
  rw [hder.deriv]
  ring

/-- The lower bound (2k−1)πr − 2πk for Im S on the thimble, minus the upper bound (2k+1)π(r−1) for Im S on the right wall of its cell, equals π(1−2r), independently of k. Here r = μ/U. -/
theorem thimble_lower_bound_sub_wall_upper_bound (r k : ℝ) (hr : 0 < r) :
    (2 * k - 1) * π * r - 2 * π * k - (2 * k + 1) * π * (r - 1) = π * (1 - 2 * r) := by
  ring

end AveragePhaseAndThimbleBoundsIn
